import Mathlib

/-!
# Linear response of d occupations: Fermi-level shift and recovery of the interaction

In a model of bcc iron, a potential acts on the d orbitals at fixed total electron number. An s band shares the Fermi level but feels neither potential nor interaction. At wavevector q, χ₀(q) is the linear response of the d occupation with the interaction potential frozen. The self-consistent response is χ(q) = χ₀(q)/[1 − K(q)χ₀(q)], where the interaction K(q) equals the on-site Hubbard U if neighbours do not interact.

In the first theorem, ya and yb are the d and s densities of states per atom, D_d and D_s. Electron conservation makes the Fermi level follow the fraction ya/(ya + yb) of a uniform total potential on the d orbitals. In the second theorem, ya is −χ₀(q) and yu is K(q), so χ(q) is (−ya)/(1 − yu·(−ya)). All variables are assumed positive.
-/

open Real

namespace LinearResponseOfDOccupationsFermi

/-- For positive densities of states, the uniform response with the Fermi-level shift included, χ₀(0) = −D_d·[1 − D_d/(D_d + D_s)], equals −D_d·D_s/(D_d + D_s). -/
theorem uniform_bare_response_with_fermi_shift (ya yb : ℝ) (hya : 0 < ya) (hyb : 0 < yb) :
    (-ya) * (1 - ya / (ya + yb)) = (-ya) * yb / (ya + yb) := by
  field_simp
  ring

/-- For a negative frozen-potential response χ₀ and a positive interaction K at one wavevector, with χ = χ₀/(1 − Kχ₀), the difference 1/χ₀ − 1/χ equals K. -/
theorem inverse_response_difference_eq_interaction (ya yu : ℝ) (hya : 0 < ya) (hyu : 0 < yu) (hne : -ya ≠ 0)
    (hne1 : (-ya) / (1 - yu * (-ya)) ≠ 0) (hne2 : 1 - yu * (-ya) ≠ 0) :
    1 / (-ya) - 1 / ((-ya) / (1 - yu * (-ya))) = yu := by
  field_simp
  ring

end LinearResponseOfDOccupationsFermi
